import Mathlib

/-!
# Stored levels of a symmetric subthreshold latch

Two cross-coupled inverters form a latch with supply voltage V_DD. All transistors conduct in subthreshold with the same current prefactor and the same slope factor n: the current is proportional to exp(|V_GS|/(n·v_t))·(1 − exp(−|V_DS|/v_t)), where V_GS and V_DS are the gate-source and drain-source voltages and v_t is the thermal voltage. The gates draw no static current.

The two stored levels lie at V_DD/2 + v_t·s and V_DD/2 − v_t·s, so s is the distance of a level from mid-supply in units of v_t. For s > 0, the current balance gives the level equation exp(V_DD/(2·v_t)) = sinh((1 + 1/n)·s) / sinh(s/n). The theorems concern the two hyperbolic sines in this equation.
-/

open Real

namespace StoredLevelsOfASymmetricSubthreshold

/-- At s = 0, the derivative with respect to s of the numerator in the level equation, divided by that of the denominator, equals 1 + n. -/
theorem level_equation_derivative_ratio_at_mid_supply (n : ℝ) (hn : 0 < n) (hne : deriv (fun s ↦ sinh (s / n)) 0 ≠ 0) :
    deriv (fun s ↦ sinh ((1 + 1 / n) * s)) 0 / deriv (fun s ↦ sinh (s / n)) 0 = 1 + n := by
  have hder1 : HasDerivAt (fun s ↦ sinh ((1 + 1 / n) * s)) _ 0 :=
    ((hasDerivAt_id' _).const_mul (1 + 1 / n)).sinh
  have hder2 : HasDerivAt (fun s ↦ sinh (s / n)) _ 0 :=
    ((hasDerivAt_id' _).div_const n).sinh
  rw [hder1.deriv, hder2.deriv]
  field_simp
  ring

/-- The coefficients of s in the two hyperbolic sines of the level equation are 1 + 1/n and 1/n. The difference of their squares equals (n + 2)/n. -/
theorem level_equation_sq_coefficient_difference (n : ℝ) (hn : 0 < n) :
    (1 + 1 / n) ^ 2 - 1 / n ^ 2 = (n + 2) / n := by
  field_simp
  ring

end StoredLevelsOfASymmetricSubthreshold
